import Mathlib

/-!
# Depletion edges of an exponentially graded p–n junction

A one-dimensional p–n junction has its metallurgical junction at x = 0 and the net doping N_D − N_A = N_B·(1 − exp(−x/L)), with N_B > 0 and grading length L > 0. The dopants are fully ionised, and in the depletion approximation the region −x_p < x < x_n is free of carriers. The field vanishes at both edges, so the total charge of this region is zero.

The symbol w is the depletion width divided by the grading length, (x_p + x_n)/L. Neutrality fixes the two edges as functions of w: Aw = w/(1 − exp(−w)) is the p-side edge factor exp(x_p/L), and gw = w/(exp(w) − 1) is the n-side edge factor exp(−x_n/L).
-/

open Real

namespace DepletionEdgesOfAnExponentiallyGraded

/-- The p-side edge factor Aw equals the scaled depletion width w plus the n-side edge factor gw. -/
theorem p_edge_factor_eq_scaled_width_add_n_edge_factor (w Aw gw : ℝ) (hw : 0 < w) (hne : 1 - exp (-w) ≠ 0) (hne1 : exp w - 1 ≠ 0)
    (eAw : Aw = w / (1 - exp (-w))) (egw : gw = w / (exp w - 1)) :
    Aw = w + gw := by
  subst egw eAw
  simp only [Real.exp_add, Real.exp_sub, Real.exp_neg]
  field_simp
  ring

/-- The derivative of the n-side edge factor with respect to the scaled depletion width w is gw·(1 − Aw)/w. -/
theorem deriv_n_edge_factor_wrt_scaled_width (w Aw gw : ℝ) (hw : 0 < w) (hne : 1 - exp (-w) ≠ 0) (hne1 : exp w - 1 ≠ 0)
    (eAw : Aw = w / (1 - exp (-w))) (egw : gw = w / (exp w - 1)) :
    deriv (fun w ↦ w / (exp w - 1)) w = gw * (1 - Aw) / w := by
  subst egw eAw
  have hder : HasDerivAt (fun w ↦ w / (exp w - 1)) _ w :=
    (hasDerivAt_id' _).fun_div ((hasDerivAt_id' _).exp.sub_const 1) hne1
  rw [hder.deriv]
  simp only [Real.exp_add, Real.exp_sub, Real.exp_neg]
  field_simp

end DepletionEdgesOfAnExponentiallyGraded
